import Mathlib

/-!
# Hartree, exchange and correlation energies of the Hubbard dimer

Two electrons occupy two sites with hopping amplitude −t, on-site repulsion U and fixed occupations 1 + d and 1 − d. A singlet with real, non-negative amplitudes a and c for double occupation of the two sites is labelled by s = (a + c)². Its kinetic energy Tf = −2t√(1 − d² − (1 − s)²) and interaction energy Vf = U(s + d²/s)/2 are taken as given. The Kohn–Sham determinant has s = 1, kinetic energy Tsf, Hartree energy UHf and exchange energy Exf. When s minimises Tf + Vf, Tcf and Ucf are the kinetic and potential parts of the correlation energy. For equal occupations (d = 0), u = U/(4t), rr = √(1 + u²), and s0 is the minimiser, whose value is taken as given; Ec0 is the correlation energy, with kinetic part Tc0 and potential part Uc0.
-/

open Real

namespace HartreeExchangeAndCorrelationEnergiesOf

/-- For site occupations n₁ = 1 + d and n₂ = 1 − d, the Hartree energy U(n₁² + n₂²)/2 equals U(1 + d²). -/
theorem hartree_energy_from_site_occupations (U d UHf : ℝ) (hU : 0 < U) (hd : 0 < d) (eUHf : UHf = U * (1 + d ^ 2)) :
    U * ((1 + d) ^ 2 + (1 - d) ^ 2) / 2 = UHf := by
  subst eUHf
  ring

/-- The interaction energy at s = 1 minus the Hartree energy equals the exchange energy −U(1 + d²)/2. -/
theorem exchange_energy_of_dimer (U d Exf UHf : ℝ) (hU : 0 < U) (hd : 0 < d) (eExf : Exf = (-U) * (1 + d ^ 2) / 2)
    (eUHf : UHf = U * (1 + d ^ 2)) :
    U * (1 + d ^ 2 / 1) / 2 - UHf = Exf := by
  subst eUHf eExf
  ring

/-- The kinetic energy of the singlet with parameter s minus the Kohn–Sham kinetic energy equals 2t[√(1 − d²) − √(1 − d² − (1 − s)²)]. -/
theorem kinetic_energy_minus_kohn_sham_value (t s d Tcf Tf Tsf : ℝ) (ht : 0 < t) (hs : 0 < s) (hd : 0 < d)
    (eTcf : Tcf = 2 * t * (√(1 - d ^ 2) - √(1 - d ^ 2 - (1 - s) ^ 2)))
    (eTf : Tf = (-2) * t * √(1 - d ^ 2 - (1 - s) ^ 2)) (eTsf : Tsf = (-2) * t * √(1 - d ^ 2)) :
    Tf - Tsf = Tcf := by
  subst eTsf eTf eTcf
  ring

/-- The interaction energy of the singlet with parameter s minus the Hartree and exchange energies equals −U(1 − s)(1 − d²/s)/2. -/
theorem interaction_energy_minus_hartree_and_exchange (U s d Exf UHf Ucf Vf : ℝ) (hU : 0 < U) (hs : 0 < s) (hd : 0 < d)
    (eExf : Exf = (-U) * (1 + d ^ 2) / 2) (eUHf : UHf = U * (1 + d ^ 2))
    (eUcf : Ucf = (-U) * (1 - s) * (1 - d ^ 2 / s) / 2) (eVf : Vf = U * (s + d ^ 2 / s) / 2) :
    Vf - UHf - Exf = Ucf := by
  subst eVf eUcf eUHf eExf
  field_simp
  ring

/-- At d = 0, U = 4tu and s = s0 = 1 − u/√(1 + u²), the expression −U(1 − s)(1 − d²/s)/2 for the potential part of the correlation energy equals −2tu²/√(1 + u²). -/
theorem potential_correlation_energy_at_equal_occupations (t u rr Uc0 s0 : ℝ) (ht : 0 < t) (hu : 0 < u) (hne : s0 ≠ 0) (err : rr = √(1 + u ^ 2))
    (eUc0 : Uc0 = (-2) * t * u ^ 2 / rr) (es0 : s0 = 1 - u / rr) :
    (-(4 * t * u)) * (1 - s0) * (1 - 0 ^ 2 / s0) / 2 = Uc0 := by
  subst es0 eUc0 err
  ring

/-- At equal occupations, the kinetic part 2t(1 − 1/√(1 + u²)) and the potential part −2tu²/√(1 + u²) add up to the correlation energy 2t(1 − √(1 + u²)). -/
theorem correlation_energy_at_equal_occupations (t u rr Ec0 Tc0 Uc0 : ℝ) (ht : 0 < t) (hu : 0 < u) (err : rr = √(1 + u ^ 2))
    (eEc0 : Ec0 = 2 * t * (1 - rr)) (eTc0 : Tc0 = 2 * t * (1 - 1 / rr))
    (eUc0 : Uc0 = (-2) * t * u ^ 2 / rr) :
    Tc0 + Uc0 = Ec0 := by
  subst eUc0 eTc0 eEc0 err
  grind

/-- At equal occupations, the ratio −Tc0/Uc0 of the rise in kinetic energy to the drop in interaction energy due to correlation equals 1/(1 + √(1 + u²)). -/
theorem kinetic_to_potential_correlation_ratio_at_equal_occupations (t u rr Tc0 Uc0 : ℝ) (ht : 0 < t) (hu : 0 < u) (hne : Uc0 ≠ 0) (err : rr = √(1 + u ^ 2))
    (eTc0 : Tc0 = 2 * t * (1 - 1 / rr)) (eUc0 : Uc0 = (-2) * t * u ^ 2 / rr) :
    (-Tc0) / Uc0 = 1 / (1 + rr) := by
  subst eUc0 eTc0 err
  grind

end HartreeExchangeAndCorrelationEnergiesOf
